import Mathlib

/-!
# Clearing ligands from Pd seed islands with H₂: growth of the free fraction and clean-off time

In this model of a Pd seed island, a fraction v of the sites is free and ligands block the rest. At time t = 0 the free fraction is v0, with 0 < v0 < 1. H₂ dissociates on two free sites at a rate of kv² events per site and unit time. The premises are random mixing, a constant rate coefficient k > 0, and that each H atom promptly removes one ligand as a volatile product and vacates its own site too. Each event then frees two blocked sites, giving the growth law dv/dt = 2kv². The theorems concern the function v(t) = v0/(1 − 2·k·v0·t). It reaches 1 at the clean-off time (1 − v0)/(2·k·v0), when no ligands remain and the growth law ceases to apply. Its pole lies at t = 1/(2·k·v0).
-/

open Real

namespace ClearingLigandsFromPdSeedIslands

/-- For positive k, v0 and t with 1 − 2·k·v0·t ≠ 0, the function v(t) = v0/(1 − 2·k·v0·t) satisfies the growth law dv/dt = 2kv². -/
theorem free_fraction_satisfies_growth_law (k t v0 : ℝ) (hk : 0 < k) (ht : 0 < t) (hv0 : 0 < v0) (hne : 1 - 2 * k * v0 * t ≠ 0) :
    deriv (fun t ↦ v0 / (1 - 2 * k * v0 * t)) t = 2 * k * (v0 / (1 - 2 * k * v0 * t)) ^ 2 := by
  have hder : HasDerivAt (fun t ↦ v0 / (1 - 2 * k * v0 * t)) _ t :=
    (hasDerivAt_const _ v0).fun_div (((hasDerivAt_id' _).const_mul (2 * k * v0)).const_sub 1) hne
  rw [hder.deriv]
  field_simp
  ring

/-- For positive k and v0, the time of the pole, 1/(2·k·v0), exceeds the clean-off time (1 − v0)/(2·k·v0) by exactly 1/(2k). -/
theorem pole_time_minus_clean_off_time (k v0 : ℝ) (hk : 0 < k) (hv0 : 0 < v0) :
    1 / (2 * k * v0) - (1 - v0) / (2 * k * v0) = 1 / (2 * k) := by
  field_simp
  ring

end ClearingLigandsFromPdSeedIslands
